import Mathlib

/-!
# Thermal stress in a copper via with a thin liner in silicon

A long copper via with a thin liner lies in an infinitely wide silicon body and is heated uniformly from a stress-free state. All solids are isotropic, linear elastic and bonded, and strains are small. The liner expands like silicon. Strains are measured relative to silicon's free expansion, and the remaining axial strain is zero.

In the first two theorems, Y and v are copper's Young's modulus and Poisson ratio, q is the pressure on the copper (radial and hoop stresses both equal −q), sz is its axial stress, and g = (α_Cu − α_Si)ΔT is the thermal misfit strain.

In the third, Y and v are shared by liner and silicon, Mv is the liner's constrained modulus, and lv is its first Lamé constant. Silicon's compliance (hoop strain per pressure) is C = (1 + v)/Y. The liner's first-order contribution to the compliance is proportional to β = (1 + lv·C)² − (Mv·C)².
-/

open Real

namespace ThermalStressInACopperVia

/-- If the copper carries the axial stress sz = −2vq − Yg, its axial strain, the misfit strain plus the elastic strain from Hooke's law, is zero. -/
theorem axial_stress_gives_zero_axial_strain (Y v q g sz : ℝ) (hY : 0 < Y) (hv : 0 < v) (hq : 0 < q) (hg : 0 < g)
    (esz : sz = (-2) * v * q - Y * g) :
    g + (sz + 2 * v * q) / Y = 0 := by
  subst esz
  field_simp
  ring

/-- With the axial stress sz = −2vq − Yg, the copper's hoop strain, misfit plus elastic, equals (1 + v)g − (1 + v)(1 − 2v)q/Y. -/
theorem copper_hoop_strain_under_axial_constraint (Y v q g sz : ℝ) (hY : 0 < Y) (hv : 0 < v) (hq : 0 < q) (hg : 0 < g)
    (esz : sz = (-2) * v * q - Y * g) :
    g + ((-q) - v * ((-q) + sz)) / Y = (1 + v) * g - (1 + v) * (1 - 2 * v) * q / Y := by
  subst esz
  field_simp
  ring

/-- If the liner has silicon's Young's modulus and Poisson ratio, so that Mv = Y(1 − v)/((1 + v)(1 − 2v)) and lv = v·Mv/(1 − v), the factor β is zero. -/
theorem liner_factor_vanishes_for_silicon_moduli (Y v Mv lv : ℝ) (hY : 0 < Y) (hv : 0 < v) (hne : (1 + v) * (1 - 2 * v) ≠ 0)
    (hne1 : 1 - v ≠ 0) (eMv : Mv = Y * (1 - v) / ((1 + v) * (1 - 2 * v)))
    (elv : lv = v / (1 - v) * Mv) :
    (1 + lv * (1 + v) / Y) ^ 2 - (Mv * (1 + v) / Y) ^ 2 = 0 := by
  subst elv eMv
  grind

end ThermalStressInACopperVia
